import Mathlib

/-!
# Current and potential in a thin sheet under a metal contact

A metal contact lies on a thin conducting layer and covers its full width wd. Current i0 enters the layer under the contact at the front edge, and none passes the far edge. The metal is an equipotential, taken as the zero of potential. The interface is ohmic, the layer has uniform sheet resistance rs, and the current is uniform across the width.

The distance from the front edge is x, and lc is the length of the contact along the current. The transfer length lt is the square root of the contact resistivity divided by rs, so rs · lt² is the contact resistivity. At x, cur is the current in the layer towards larger x, and pot is the potential of the layer. The current profile is proportional to sinh((lc − x)/lt), the potential profile to cosh((lc − x)/lt).
-/

open Real

namespace CurrentAndPotentialInAThin

/-- The derivative of the cosh potential profile with respect to x equals minus the sheet resistance times the current of the sinh profile, divided by the width. This is Ohm's law along the layer. -/
theorem potential_profile_satisfies_sheet_ohm_law (x lc lt rs wd i0 cur : ℝ) (hx : 0 < x) (hlc : 0 < lc) (hlt : 0 < lt) (hrs : 0 < rs)
    (hwd : 0 < wd) (hi0 : 0 < i0) (ecur : cur = i0 * sinh ((lc - x) / lt) / sinh (lc / lt)) :
    deriv (fun x ↦ i0 * rs * lt * cosh ((lc - x) / lt) / (wd * sinh (lc / lt))) x = (-rs) * cur / wd := by
  subst ecur
  have hder : HasDerivAt (fun x ↦ i0 * rs * lt * cosh ((lc - x) / lt) / (wd * sinh (lc / lt))) _ x :=
    ((((hasDerivAt_id' _).const_sub lc).div_const lt).cosh.const_mul (i0 * rs * lt)).div_const (wd * sinh (lc / lt))
  rw [hder.deriv]
  field_simp

/-- The derivative of the sinh current profile with respect to x equals minus the width times the potential of the cosh profile, divided by the contact resistivity. This is current conservation, with the layer losing current through the ohmic interface. -/
theorem current_profile_satisfies_current_conservation (x lc lt rs wd i0 pot : ℝ) (hx : 0 < x) (hlc : 0 < lc) (hlt : 0 < lt) (hrs : 0 < rs)
    (hwd : 0 < wd) (hi0 : 0 < i0)
    (epot : pot = i0 * rs * lt * cosh ((lc - x) / lt) / (wd * sinh (lc / lt))) :
    deriv (fun x ↦ i0 * sinh ((lc - x) / lt) / sinh (lc / lt)) x = (-wd) * pot / (rs * lt ^ 2) := by
  subst epot
  have hder : HasDerivAt (fun x ↦ i0 * sinh ((lc - x) / lt) / sinh (lc / lt)) _ x :=
    ((((hasDerivAt_id' _).const_sub lc).div_const lt).sinh.const_mul i0).div_const (sinh (lc / lt))
  rw [hder.deriv]
  field_simp

end CurrentAndPotentialInAThin
